import Mathlib

/-!
# Miller capacitance in the half-swing delay of a pull-down transistor

An n-channel transistor discharges a node precharged to the supply voltage vd while its gate goes from 0 to vd. The node has constant capacitances cl to ground and cm to the gate and loses charge only through the transistor. At output voltage V and gate voltage Vin, its charge is cl·V + cm·(V − Vin). With gain factor β and overdrive u (gate minus threshold voltage), the current is β(uV − V²/2) below saturation and I = βu²/2 in saturation.

x is V, fr the output's fall divided by vd, and w the threshold voltage divided by vd. gg is the mean of I/current over V from vd/2 to vd; the half-swing delay after a gate step is (gg·(cl + cm) + 2·cm)·vd/(2I). In the saturation margin theorem alone, x is the gate voltage, u the threshold voltage and fr the charge removed so far.
-/

open Real

namespace MillerCapacitanceInTheHalfSwing

/-- The initial node charge minus the node charge with the gate at vd and the output at (1 − fr)·vd equals fr·vd·(cl + (1 + 1/fr)·cm). -/
theorem charge_removed_at_fractional_fall (cl cm vd fr : ℝ) (hcl : 0 < cl) (hcm : 0 < cm) (hvd : 0 < vd) (hfr : 0 < fr) :
    cl * vd + cm * vd - (cl * (1 - fr) * vd + cm * ((1 - fr) * vd - vd)) = fr * vd * (cl + (1 + 1 / fr) * cm) := by
  field_simp
  ring

/-- With the gate at vd and the output at the overshoot voltage vd + cm·vd/(cl + cm), the node charge equals its value before the step, (cl + cm)·vd. -/
theorem overshoot_voltage_conserves_node_charge (cl cm vd : ℝ) (hcl : 0 < cl) (hcm : 0 < cm) (hvd : 0 < vd) :
    cl * (vd + cm * vd / (cl + cm)) + cm * (vd + cm * vd / (cl + cm) - vd) = (cl + cm) * vd := by
  field_simp
  ring

/-- The derivative of (u/2)·ln(x/(2u − x)) with respect to the output voltage x is u²/(x·(2u − x)), the expression for the saturation current divided by the current below saturation. -/
theorem antiderivative_of_inverse_current_ratio (x u : ℝ) (hx : 0 < x) (hu : 0 < u) (hne : 2 * u - x ≠ 0) (hne1 : x * (2 * u - x) ≠ 0) :
    deriv (fun x ↦ u / 2 * log (x / (2 * u - x))) x = u ^ 2 / (x * (2 * u - x)) := by
  have hder : HasDerivAt (fun x ↦ u / 2 * log (x / (2 * u - x))) _ x :=
    (((hasDerivAt_id' _).fun_div ((hasDerivAt_id' _).const_sub (2 * u)) hne).log (by positivity)).const_mul (u / 2)
  rw [hder.deriv]
  field_simp
  ring

/-- The square-law current below saturation, divided by the saturation current, equals 1 − (1 − x/u)². -/
theorem current_ratio_as_completed_square (x u : ℝ) (hx : 0 < x) (hu : 0 < u) :
    (u * x - x ^ 2 / 2) / (u ^ 2 / 2) = 1 - (1 - x / u) ^ 2 := by
  field_simp
  ring

/-- At fixed gg, the derivative of the delay's capacitance factor gg·(cl + cm) + 2·cm with respect to cm, divided by its derivative with respect to cl, equals 1 + 2/gg. -/
theorem relative_weight_of_miller_capacitance_in_delay (cl cm gg : ℝ) (hcl : 0 < cl) (hcm : 0 < cm) (hgg : 0 < gg)
    (hne : deriv (fun cl ↦ gg * (cl + cm) + 2 * cm) cl ≠ 0) :
    deriv (fun cm ↦ gg * (cl + cm) + 2 * cm) cm / deriv (fun cl ↦ gg * (cl + cm) + 2 * cm) cl = 1 + 2 / gg := by
  have hder1 : HasDerivAt (fun cm ↦ gg * (cl + cm) + 2 * cm) _ cm :=
    (((hasDerivAt_id' _).const_add cl).const_mul gg).fun_add ((hasDerivAt_id' _).const_mul 2)
  have hder2 : HasDerivAt (fun cl ↦ gg * (cl + cm) + 2 * cm) _ cl :=
    (((hasDerivAt_id' _).add_const cm).const_mul gg).add_const (2 * cm)
  rw [hder1.deriv, hder2.deriv]
  field_simp

/-- In units of the duration of a linear gate ramp, the time 1 − (1 − w)/3 of the step that removes the same charge in saturation by the ramp's end, minus the ramp's midpoint 1/2, equals (1 + 2w)/6. -/
theorem equivalent_step_time_minus_ramp_midpoint (w : ℝ) (hw : 0 < w) :
    1 - (1 - w) / 3 - 1 / 2 = (1 + 2 * w) / 6 := by
  ring

/-- At gate voltage x, threshold voltage u and removed charge fr, the output voltage vd + (cm·x − fr)/(cl + cm) minus the overdrive x − u equals vd + u − (cl·x + fr)/(cl + cm). -/
theorem saturation_margin_during_ramp (x cl cm vd fr u : ℝ) (hx : 0 < x) (hcl : 0 < cl) (hcm : 0 < cm) (hvd : 0 < vd)
    (hfr : 0 < fr) (hu : 0 < u) :
    vd + (cm * x - fr) / (cl + cm) - (x - u) = vd + u - (cl * x + fr) / (cl + cm) := by
  field_simp
  ring

end MillerCapacitanceInTheHalfSwing
